import Mathlib

/-!
# Motz–Wise correction to the flux into a reactive wall

A dilute species in a resting carrier gas of uniform temperature is consumed at the wall z = 0 with sticking probability st. Its molecules collide at the constant rate nu and leave each collision with Maxwellian velocities. The density is den + grad·z. For the velocity component cz, positive away from the wall, gz is the normalized Gaussian of standard deviation a, and ff is the distribution of the species. Arriving molecules are assumed to follow the bulk distribution, which gives the wall velocity kf = st/(1 − st/2)·vs/4, with vs the mean thermal speed. A diffusion layer of thickness ds and diffusion coefficient Ds has density ns at its outer edge and nwf at the wall. Jf is the flux into the wall with kf, J0f that with the uncorrected st·vs/4.
-/

open Real

namespace MotzWiseCorrectionToTheFlux

/-- For a linear density profile, the distribution gz·(den + grad·z − cz·grad/nu) satisfies the steady-state balance between transport along z and collisions. -/
theorem linear_profile_distribution_solves_kinetic_equation (a den grad nu z cz gz ff : ℝ) (ha : 0 < a) (hden : 0 < den) (hgrad : 0 < grad)
    (hnu : 0 < nu) (egz : gz = exp ((-cz ^ 2) / (2 * a ^ 2)) / (a * √(2 * π)))
    (eff : ff = gz * (den + grad * z - cz * grad / nu)) :
    cz * deriv (fun z ↦ exp ((-cz ^ 2) / (2 * a ^ 2)) / (a * √(2 * π)) * (den + grad * z - cz * grad / nu)) z = nu * (gz * (den + grad * z) - ff) := by
  subst eff egz
  have hder : HasDerivAt (fun z ↦ exp ((-cz ^ 2) / (2 * a ^ 2)) / (a * √(2 * π)) * (den + grad * z - cz * grad / nu)) _ z :=
    ((((hasDerivAt_id' _).const_mul grad).const_add den).sub_const (cz * grad / nu)).const_mul (exp ((-cz ^ 2) / (2 * a ^ 2)) / (a * √(2 * π)))
  rw [hder.deriv]
  field_simp
  ring

/-- The sticking probability is recovered from the corrected wall velocity and the mean thermal speed as 4·kf/(vs + 2·kf). -/
theorem sticking_probability_from_wall_velocity (st vs kf : ℝ) (hst : 0 < st) (hvs : 0 < vs) (hne : 1 - st / 2 ≠ 0)
    (hne1 : vs + 2 * kf ≠ 0) (ekf : kf = st / (1 - st / 2) * vs / 4) :
    4 * kf / (vs + 2 * kf) = st := by
  subst ekf
  grind

/-- The velocity a²/kf, at which the bulk distribution at the wall changes sign, equals π·(2 − st)/(4·st) times the mean thermal speed. Here a² is written as π·vs²/8. -/
theorem sign_change_velocity_in_terms_of_mean_speed (st vs kf : ℝ) (hst : 0 < st) (hvs : 0 < vs) (hne : 1 - st / 2 ≠ 0) (hne1 : kf ≠ 0)
    (ekf : kf = st / (1 - st / 2) * vs / 4) :
    π * vs ^ 2 / 8 / kf = π * (2 - st) / (4 * st) * vs := by
  subst ekf
  field_simp
  ring

/-- With the wall density ns/(1 + kf·ds/Ds), the diffusive flux through the layer equals the consumption kf·nwf at the wall. -/
theorem diffusive_flux_eq_wall_consumption (st vs Ds ds ns kf nwf : ℝ) (hst : 0 < st) (hvs : 0 < vs) (hDs : 0 < Ds) (hds : 0 < ds)
    (hns : 0 < ns) (hne : 1 - st / 2 ≠ 0) (hne1 : 1 + kf * ds / Ds ≠ 0)
    (ekf : kf = st / (1 - st / 2) * vs / 4) (enwf : nwf = ns / (1 + kf * ds / Ds)) :
    Ds * (ns - nwf) / ds = kf * nwf := by
  subst enwf ekf
  grind

/-- For the same layer and outer density, the corrected flux exceeds the uncorrected one by the relative amount 2·Jf/(vs·ns). -/
theorem relative_flux_increase_through_diffusion_layer (st vs Ds ds ns J0f kf Jf : ℝ) (hst : 0 < st) (hvs : 0 < vs) (hDs : 0 < Ds)
    (hds : 0 < ds) (hns : 0 < ns) (hne : 1 - st / 2 ≠ 0) (hne1 : ds / Ds + 1 / kf ≠ 0)
    (hne2 : kf ≠ 0) (eJ0f : J0f = ns / (ds / Ds + 4 / (st * vs)))
    (ekf : kf = st / (1 - st / 2) * vs / 4) (eJf : Jf = ns / (ds / Ds + 1 / kf)) :
    Jf / J0f - 1 = 2 * Jf / (vs * ns) := by
  subst eJf ekf eJ0f
  grind

end MotzWiseCorrectionToTheFlux
